import Mathlib

/-!
# Coupling strength from the line areas of a vibrational progression

A diatomic molecule in its vibrational ground state is photoionised. The bond vibration is harmonic with the same frequency before and after ionisation, and the electronic transition strength is the same for all lines. The mean area of line n is then proportional to (r·s)ⁿ/n!. Here s is the coupling strength, the square of the ratio of coupling energy to vibrational quantum, and r is the factor by which the spectrometer's transmission changes from each line to the next.

The counts in lines 0 to 4 are y0, y1, y2, y3 and y4. From them the coupling strength is estimated, without correction for transmission, as est = (y1 + 2·y2 + 3·y3 + 4·y4)/(y0 + y1 + y2 + y3).
-/

open Real

namespace CouplingStrengthFromTheLineAreas

/-- For line areas (r·s)ⁿ/n!, the sum over lines 1 to 4, each weighted by its number n, equals r·s times the sum of the areas of lines 0 to 3. -/
theorem weighted_line_sum_eq_apparent_coupling_mul_sum (s r : ℝ) (hs : 0 < s) (hr : 0 < r) :
    r * s + 2 * (r * s) ^ 2 / 2 + 3 * (r * s) ^ 3 / 6 + 4 * (r * s) ^ 4 / 24 = r * s * (1 + r * s + (r * s) ^ 2 / 2 + (r * s) ^ 3 / 6) := by
  ring

/-- The derivative of the estimated coupling strength with respect to the counts in line 0 is −est divided by the total counts in lines 0 to 3. -/
theorem deriv_coupling_estimate_wrt_line_zero_counts (y0 y1 y2 y3 y4 est : ℝ) (hy0 : 0 < y0) (hy1 : 0 < y1) (hy2 : 0 < y2) (hy3 : 0 < y3)
    (hy4 : 0 < y4) (eest : est = (y1 + 2 * y2 + 3 * y3 + 4 * y4) / (y0 + y1 + y2 + y3)) :
    deriv (fun y0 ↦ (y1 + 2 * y2 + 3 * y3 + 4 * y4) / (y0 + y1 + y2 + y3)) y0 = (-est) / (y0 + y1 + y2 + y3) := by
  subst eest
  have hder : HasDerivAt (fun y0 ↦ (y1 + 2 * y2 + 3 * y3 + 4 * y4) / (y0 + y1 + y2 + y3)) _ y0 :=
    (hasDerivAt_const _ (y1 + 2 * y2 + 3 * y3 + 4 * y4)).fun_div ((((hasDerivAt_id' _).add_const y1).add_const y2).add_const y3) (by positivity)
  rw [hder.deriv]
  field_simp
  ring

/-- The derivative of the estimated coupling strength with respect to the counts in line 2 is 2 − est divided by the total counts in lines 0 to 3. -/
theorem deriv_coupling_estimate_wrt_line_two_counts (y0 y1 y2 y3 y4 est : ℝ) (hy0 : 0 < y0) (hy1 : 0 < y1) (hy2 : 0 < y2) (hy3 : 0 < y3)
    (hy4 : 0 < y4) (eest : est = (y1 + 2 * y2 + 3 * y3 + 4 * y4) / (y0 + y1 + y2 + y3)) :
    deriv (fun y2 ↦ (y1 + 2 * y2 + 3 * y3 + 4 * y4) / (y0 + y1 + y2 + y3)) y2 = (2 - est) / (y0 + y1 + y2 + y3) := by
  subst eest
  have hder : HasDerivAt (fun y2 ↦ (y1 + 2 * y2 + 3 * y3 + 4 * y4) / (y0 + y1 + y2 + y3)) _ y2 :=
    (((((hasDerivAt_id' _).const_mul 2).const_add y1).add_const (3 * y3)).add_const (4 * y4)).fun_div (((hasDerivAt_id' _).const_add (y0 + y1)).add_const y3) (by positivity)
  rw [hder.deriv]
  field_simp

/-- The derivative of the estimated coupling strength with respect to the counts in line 4 is 4 divided by the total counts in lines 0 to 3. -/
theorem deriv_coupling_estimate_wrt_line_four_counts (y0 y1 y2 y3 y4 : ℝ) (hy0 : 0 < y0) (hy1 : 0 < y1) (hy2 : 0 < y2) (hy3 : 0 < y3)
    (hy4 : 0 < y4) :
    deriv (fun y4 ↦ (y1 + 2 * y2 + 3 * y3 + 4 * y4) / (y0 + y1 + y2 + y3)) y4 = 4 / (y0 + y1 + y2 + y3) := by
  have hder : HasDerivAt (fun y4 ↦ (y1 + 2 * y2 + 3 * y3 + 4 * y4) / (y0 + y1 + y2 + y3)) _ y4 :=
    (((hasDerivAt_id' _).const_mul 4).const_add (y1 + 2 * y2 + 3 * y3)).div_const (y0 + y1 + y2 + y3)
  rw [hder.deriv]
  ring

end CouplingStrengthFromTheLineAreas
